import Mathlib

/-!
# Cyclotron absorption with electron collisions

A right-hand wave of angular frequency ω travels along the magnetic field through a uniform plasma of cold electrons and immobile ions. It comes from the low-field side and meets the cyclotron resonance at z = 0, where the electron cyclotron frequency is ω(1 − az) with a > 0. Electrons have the constant collision frequency ν.

The wave field is written as ζ ∫ exp(−ζp) φ(p) dp, with ζ = ωz/c + iν/(ca) and c the speed of light. Here p is the integration variable, taken real in the theorem, φ(p) = exp(eta · arctan p) is the weight function, and eta = ωₚ²/(ωca), with ωₚ the plasma frequency. The transmitted fraction of the incident power is tr, and s = ν/(ca) is the collision parameter. The absorbed fraction is 1 − tr − (1 − tr)² exp(−4s).
-/

open Real

namespace CyclotronAbsorptionWithElectronCollisions

/-- For p > 0 and eta > 0, the weight function φ(p) = exp(eta · arctan p) satisfies (1 + p²) φ′(p) = eta · φ(p). -/
theorem weight_function_differential_equation (p eta : ℝ) (hp : 0 < p) (heta : 0 < eta) :
    (1 + p ^ 2) * deriv (fun p ↦ exp (eta * arctan p)) p = eta * exp (eta * arctan p) := by
  have hder : HasDerivAt (fun p ↦ exp (eta * arctan p)) _ p :=
    ((hasDerivAt_id' _).arctan.const_mul eta).exp
  rw [hder.deriv]
  field_simp

/-- At fixed transmitted fraction tr > 0, the derivative of the absorbed fraction with respect to the collision parameter s, taken at s = 0, is 4(1 − tr)². -/
theorem absorbed_fraction_deriv_at_zero_collisions (tr : ℝ) (htr : 0 < tr) :
    deriv (fun s ↦ 1 - tr - (1 - tr) ^ 2 * exp ((-4) * s)) 0 = 4 * (1 - tr) ^ 2 := by
  have hder : HasDerivAt (fun s ↦ 1 - tr - (1 - tr) ^ 2 * exp ((-4) * s)) _ 0 :=
    (((hasDerivAt_id' _).const_mul (-4)).exp.const_mul ((1 - tr) ^ 2)).const_sub (1 - tr)
  rw [hder.deriv]
  simp
  ring

end CyclotronAbsorptionWithElectronCollisions
